import Mathlib

/-!
# Dilution of unipolar ions by their own space charge

Ions of one sign, each carrying one elementary charge e, move through a gas with constant mobility μ. Their own space charge drives them apart. Diffusion is left out, the gas flow is divergence-free, and no ions are created or destroyed within the gas. The starting density is n0, t is the time since the start, and b = eμ/ε₀.

Two cases are treated. A uniform ball of Ni ions with initial radius r0 expands in still gas, far from other charges; r is the distance from its centre. In a grounded barrel of radius w, gas carries positive ions along the axis at uniform speed u in a steady state, and the axial field is left out of their motion. There z is the distance from the inlet, nz the ion density at z, and r0 an ion's initial distance from the axis.
-/

open Real

namespace DilutionOfUnipolarIonsByTheir

/-- The density n = n0/(1 + b·n0·t) changes in time at the rate −b·n². -/
theorem density_satisfies_dilution_rate_equation (n0 b t : ℝ) (hn0 : 0 < n0) (hb : 0 < b) (ht : 0 < t) :
    deriv (fun t ↦ n0 / (1 + b * n0 * t)) t = (-b) * (n0 / (1 + b * n0 * t)) ^ 2 := by
  have hder : HasDerivAt (fun t ↦ n0 / (1 + b * n0 * t)) _ t :=
    (hasDerivAt_const _ n0).fun_div (((hasDerivAt_id' _).const_mul (b * n0)).const_add 1) (by positivity)
  rw [hder.deriv]
  field_simp
  ring

/-- At fixed time t, the derivative of the density n0/(1 + b·n0·t) with respect to the starting density n0 is 1/(1 + b·n0·t)². -/
theorem derivative_of_density_wrt_starting_density (n0 b t : ℝ) (hn0 : 0 < n0) (hb : 0 < b) (ht : 0 < t) :
    deriv (fun n0 ↦ n0 / (1 + b * n0 * t)) n0 = 1 / (1 + b * n0 * t) ^ 2 := by
  have hder : HasDerivAt (fun n0 ↦ n0 / (1 + b * n0 * t)) _ n0 :=
    (hasDerivAt_id' _).fun_div ((((hasDerivAt_id' _).const_mul b).mul_const t).const_add 1) (by positivity)
  rw [hder.deriv]
  ring

/-- The density 3·Ni/(4π·r0³ + 3·b·Ni·t) of the expanding ball equals n0/(1 + b·n0·t) with the starting density n0 = 3·Ni/(4π·r0³). -/
theorem ball_density_eq_dilution_law (b t r0 Ni : ℝ) (hb : 0 < b) (ht : 0 < t) (hr0 : 0 < r0) (hNi : 0 < Ni) :
    3 * Ni / (4 * π * r0 ^ 3 + 3 * b * Ni * t) = 3 * Ni / (4 * π * r0 ^ 3) / (1 + b * t * 3 * Ni / (4 * π * r0 ^ 3)) := by
  field_simp

/-- Inside the ball, the uniform density n = n0/(1 + b·n0·t) and the radial drift speed b·n·r/3 satisfy the continuity equation in spherical symmetry. -/
theorem ball_satisfies_continuity_equation (n0 b t r : ℝ) (hn0 : 0 < n0) (hb : 0 < b) (ht : 0 < t) (hr : 0 < r) :
    deriv (fun t ↦ n0 / (1 + b * n0 * t)) t + deriv (fun r ↦ r ^ 2 * (n0 / (1 + b * n0 * t)) * (b * (n0 / (1 + b * n0 * t)) * r / 3)) r / r ^ 2 = 0 := by
  have hder1 : HasDerivAt (fun t ↦ n0 / (1 + b * n0 * t)) _ t :=
    (hasDerivAt_const _ n0).fun_div (((hasDerivAt_id' _).const_mul (b * n0)).const_add 1) (by positivity)
  have hder2 : HasDerivAt (fun r ↦ r ^ 2 * (n0 / (1 + b * n0 * t)) * (b * (n0 / (1 + b * n0 * t)) * r / 3)) _ r :=
    (((hasDerivAt_id' _).fun_pow 2).mul_const (n0 / (1 + b * n0 * t))).fun_mul (((hasDerivAt_id' _).const_mul (b * (n0 / (1 + b * n0 * t)))).div_const 3)
  rw [hder1.deriv, hder2.deriv]
  field_simp
  ring

/-- In the barrel, the ion path r(z) = r0·√(1 + b·n0·z/u) has the slope dr/dz = b·nz·r(z)/(2u), where nz = n0/(1 + b·n0·z/u). -/
theorem barrel_ion_path_satisfies_radial_drift_equation (n0 b r0 u z nz : ℝ) (hn0 : 0 < n0) (hb : 0 < b) (hr0 : 0 < r0) (hu : 0 < u) (hz : 0 < z)
    (enz : nz = n0 / (1 + b * n0 * z / u)) :
    deriv (fun z ↦ r0 * √(1 + b * n0 * z / u)) z = b * nz * r0 * √(1 + b * n0 * z / u) / (2 * u) := by
  subst enz
  have hder : HasDerivAt (fun z ↦ r0 * √(1 + b * n0 * z / u)) _ z :=
    (((((hasDerivAt_id' _).const_mul (b * n0)).div_const u).const_add 1).sqrt (by positivity)).const_mul r0
  rw [hder.deriv]
  grind

/-- For nz = n0/(1 + b·n0·z/u), let the mobility times the potential on the barrel axis be b·nz·w²/4. The axial drift speed obtained from its slope along z, divided by the gas speed u, is (b·nz·w/(2u))². -/
theorem axial_drift_to_gas_speed_ratio_on_axis (n0 b w u z nz : ℝ) (hn0 : 0 < n0) (hb : 0 < b) (hw : 0 < w) (hu : 0 < u) (hz : 0 < z)
    (enz : nz = n0 / (1 + b * n0 * z / u)) :
    (-deriv (fun z ↦ b * (n0 / (1 + b * n0 * z / u)) * w ^ 2 / 4) z) / u = (b * nz * w / (2 * u)) ^ 2 := by
  subst enz
  have hder : HasDerivAt (fun z ↦ b * (n0 / (1 + b * n0 * z / u)) * w ^ 2 / 4) _ z :=
    ((((hasDerivAt_const _ n0).fun_div ((((hasDerivAt_id' _).const_mul (b * n0)).div_const u).const_add 1) (by positivity)).const_mul b).mul_const (w ^ 2)).div_const 4
  rw [hder.deriv]
  field_simp
  ring

end DilutionOfUnipolarIonsByTheir
